import Mathlib

/-!
# Steam and oxygen coefficients for the volatilization of a metal oxide

A solid oxide MO_s reacts with steam and oxygen to form a vapour: MO_s + n H₂O + m O₂ ⇌ MO_aH_b. Per metal atom M, s is the number of oxygen atoms in the solid, and a and b are the numbers of oxygen and hydrogen atoms in the vapour; all three are positive. For example, RuO₂(OH)₂ over RuO₂ has a = 4, b = 2, s = 2. Hydrogen balance gives the steam coefficient n = b/2; the oxygen coefficient is m = (a − s)/2 − b/4.

For ideal gases and a pure solid, at fixed temperature and fixed combined pressure of steam and oxygen, the equilibrium vapour pressure is proportional to xⁿ(1 − x)ᵐ, where x is the steam fraction. For n, m > 0 it is greatest at x = n/(n + m). This is taken as given; the theorems check the stoichiometric algebra.
-/

open Real

namespace SteamAndOxygenCoefficientsForThe

/-- With n = b/2 molecules of steam and m = (a − s)/2 − b/4 molecules of O₂ per metal atom, the oxygen atoms of the reactants add up to those of the vapour: s + n + 2m = a. -/
theorem reaction_coefficients_satisfy_oxygen_balance (a b s : ℝ) (ha : 0 < a) (hb : 0 < b) (hs : 0 < s) :
    s + b / 2 + 2 * ((a - s) / 2 - b / 4) = a := by
  ring

/-- With n = b/2 and m = (a − s)/2 − b/4, the ratio n/(n + m) of the steam coefficient to the sum of the steam and oxygen coefficients equals 2b/(2(a − s) + b), provided both denominators are nonzero. -/
theorem steam_share_of_reacting_gas_from_composition (a b s : ℝ) (ha : 0 < a) (hb : 0 < b) (hs : 0 < s)
    (hne : b / 2 + (a - s) / 2 - b / 4 ≠ 0) (hne1 : 2 * (a - s) + b ≠ 0) :
    b / 2 / (b / 2 + (a - s) / 2 - b / 4) = 2 * b / (2 * (a - s) + b) := by
  grind

end SteamAndOxygenCoefficientsForThe
